import Mathlib

/-!
# Vogel–Fulcher–Tammann parameters from glass transition and fragility

The viscosity η of a glass-forming liquid follows the Vogel–Fulcher–Tammann law η = η₀ exp[B/(T − T₀)] with constant η₀, B and T₀, so that log₁₀(η/η₀) = B/(log 10 · (T − T₀)), where log is the natural logarithm. The glass transition temperature k is defined as the temperature at which η is d decades above η₀. The fragility f is the derivative of log₁₀ η with respect to k/T, taken at T = k. In terms of these quantities, the parameters of the law are T₀ = k(1 − d/f) and B = log 10 · d²k/f. The absolute temperature T is written t where it is the variable of differentiation.
-/

open Real

namespace VogelFulcherTammannParametersFromGlass

/-- With T₀ = k(1 − d/f) and B = log 10 · d²k/f, the Vogel–Fulcher–Tammann expression for log₁₀(η/η₀) equals d at the glass transition temperature. -/
theorem viscosity_decades_at_glass_transition (k d f : ℝ) (hk : 0 < k) (hd : 0 < d) (hf : 0 < f)
    (hne : log 10 * (k - k * (1 - d / f)) ≠ 0) :
    log 10 * d ^ 2 * k / f / (log 10 * (k - k * (1 - d / f))) = d := by
  grind

/-- With the same T₀ and B, the temperature derivative of log₁₀(η/η₀) at the glass transition, converted to a derivative with respect to k/T by the factor −k²/k, equals the fragility f. -/
theorem viscosity_slope_at_glass_transition_eq_fragility (k d f : ℝ) (hk : 0 < k) (hd : 0 < d) (hf : 0 < f)
    (hne : log 10 * (k - k * (1 - d / f)) ≠ 0) :
    (-k ^ 2) / k * deriv (fun t ↦ log 10 * d ^ 2 * k / f / (log 10 * (t - k * (1 - d / f)))) k = f := by
  have hder : HasDerivAt (fun t ↦ log 10 * d ^ 2 * k / f / (log 10 * (t - k * (1 - d / f)))) _ k :=
    (hasDerivAt_const _ (log 10 * d ^ 2 * k / f)).fun_div (((hasDerivAt_id' _).sub_const (k * (1 - d / f))).const_mul (log 10)) (by positivity)
  rw [hder.deriv]
  grind

end VogelFulcherTammannParametersFromGlass
